import Mathlib

/-!
# Current-in-plane giant magnetoresistance of a magnetic superlattice

Ferromagnetic layers alternate with nonmagnetic spacers, and the current flows in the plane of the layers. Electrons obey the linearised Boltzmann equation in the relaxation-time approximation. Their deviation from equilibrium is expressed by an effective path ℓ, which equals the mean free path lam in a homogeneous metal. Within a layer, u is |v_z|/v_F, z is the position along the layer normal, measured in the direction of motion, and C0 is the dimensionless coefficient of the exponential term in ℓ/lam, here taken positive.

For layers much thinner than the mean free paths, b1 and b2 are the sums of thickness over mean free path across one ferromagnetic layer and one spacer, for majority and minority electrons respectively. In a common unit, the total conductivity is then 1/b1 + 1/b2 for parallel moments and 4/(b1 + b2) for antiparallel moments. Resistance is inversely proportional to total conductivity.
-/

open Real

namespace CurrentInPlaneGiantMagnetoresistanceOf

/-- Within a layer, the effective path ℓ(z) = lam·(1 + C0·exp(−z/(lam·u))) satisfies the transport equation u·dℓ/dz + ℓ/lam = 1. -/
theorem effective_path_satisfies_boltzmann_equation (u z lam C0 : ℝ) (hu : 0 < u) (hz : 0 < z) (hlam : 0 < lam) (hC0 : 0 < C0) :
    u * deriv (fun z ↦ lam * (1 + C0 * exp ((-z) / (lam * u)))) z + (1 + C0 * exp ((-z) / (lam * u))) = 1 := by
  have hder : HasDerivAt (fun z ↦ lam * (1 + C0 * exp ((-z) / (lam * u)))) _ z :=
    ((((hasDerivAt_id' _).fun_neg.div_const (lam * u)).exp.const_mul C0).const_add 1).const_mul lam
  rw [hder.deriv]
  field_simp
  ring

/-- The ratio of the thin-layer conductivities for parallel and antiparallel moments, minus one, equals (b1 − b2)²/(4·b1·b2). This is the magnetoresistance relative to the parallel resistance. -/
theorem thin_layer_magnetoresistance_from_conductivities (b1 b2 : ℝ) (hb1 : 0 < b1) (hb2 : 0 < b2) :
    (1 / b1 + 1 / b2) / (4 / (b1 + b2)) - 1 = (b1 - b2) ^ 2 / (4 * b1 * b2) := by
  field_simp
  ring

end CurrentInPlaneGiantMagnetoresistanceOf
